import Mathlib

/-!
# Electron level shifts from relative atomic displacements

An electron level shifts when the atoms carrying its potential are displaced; the shift is taken to second order. With one atom, an electron of mass ms is in oscillator level nn of a harmonic well of angular frequency Om, whose centre is displaced by us; hb is the reduced Planck constant. With three atoms, u1, u2, u3 are displacements along one common direction, and f12, f13, f23 are the mixed second derivatives of the level energy with respect to two of them. A common displacement leaves the level unchanged. k1, k2, k3 are the curvatures of harmonic wells on the three atoms.

In a cubic crystal with elastic constants c11, c12, c44, a sinusoidal displacement of unit amplitude and wavenumber q varies along [110] and points along [1-10]. x and y are coordinates along the cube axes; exx, eyy, exy are the tensor strains.
-/

open Real

namespace ElectronLevelShiftsFromRelativeAtomic

/-- The second-order contributions of the neighbouring levels nn + 1 and nn − 1 to the shift of level nn add up to −½·ms·Om²·us². The result does not contain nn. -/
theorem fan_shift_of_displaced_oscillator (ms Om hb nn us : ℝ) (hms : 0 < ms) (hOm : 0 < Om) (hhb : 0 < hb) (hnn : 0 < nn)
    (hus : 0 < us) (hne : (-hb) * Om ≠ 0) :
    (ms * Om ^ 2) ^ 2 * us ^ 2 * hb / (2 * ms * Om) * ((nn + 1) / ((-hb) * Om) + nn / (hb * Om)) = (-ms) * Om ^ 2 * us ^ 2 / 2 := by
  field_simp
  ring

/-- For three atoms whose second derivatives obey the sum rule of translation invariance, the quadratic level shift equals −¼ times the sum over ordered pairs of mixed second derivative times squared relative displacement. -/
theorem level_shift_eq_pair_sum_three_atoms (u1 u2 u3 f12 f13 f23 : ℝ) :
    ((-(f12 + f13)) * u1 ^ 2 - (f12 + f23) * u2 ^ 2 - (f13 + f23) * u3 ^ 2) / 2 + f12 * u1 * u2 + f13 * u1 * u3 + f23 * u2 * u3 = (-(2 * f12 * (u1 - u2) ^ 2 + 2 * f13 * (u1 - u3) ^ 2 + 2 * f23 * (u2 - u3) ^ 2)) / 4 := by
  ring

/-- For a level shared by three harmonic wells, the Debye-Waller and Fan terms add up to a sum over pairs of atoms. Each pair contributes the product of its two curvatures times its squared relative displacement, divided by twice the total curvature. -/
theorem debye_waller_plus_fan_eq_pair_sum_three_wells (u1 u2 u3 k1 k2 k3 : ℝ) (hk1 : 0 < k1) (hk2 : 0 < k2) (hk3 : 0 < k3) :
    (k1 * u1 ^ 2 + k2 * u2 ^ 2 + k3 * u3 ^ 2) / 2 - (k1 * u1 + k2 * u2 + k3 * u3) ^ 2 / (2 * (k1 + k2 + k3)) = (2 * k1 * k2 * (u1 - u2) ^ 2 + 2 * k1 * k3 * (u1 - u3) ^ 2 + 2 * k2 * k3 * (u2 - u3) ^ 2) / (4 * (k1 + k2 + k3)) := by
  field_simp
  ring

/-- The cubic elastic energy density of the transverse wave is ¼(c11 − c12)·q² times the squared cosine of its phase. The constant c44 drops out. -/
theorem elastic_energy_density_of_transverse_110_wave (q x y c11 c12 c44 exx exy eyy : ℝ) (hq : 0 < q) (hx : 0 < x) (hy : 0 < y)
    (hc11 : 0 < c11) (hc12 : 0 < c12) (hc44 : 0 < c44)
    (eexx : exx = deriv (fun x ↦ sin (q * (x + y) / √2) / √2) x)
    (eexy : exy = (deriv (fun y ↦ sin (q * (x + y) / √2) / √2) y + deriv (fun x ↦ (-sin (q * (x + y) / √2)) / √2) x) / 2)
    (eeyy : eyy = deriv (fun y ↦ (-sin (q * (x + y) / √2)) / √2) y) :
    c11 * (exx ^ 2 + eyy ^ 2) / 2 + c12 * exx * eyy + 2 * c44 * exy ^ 2 = (c11 - c12) / 4 * q ^ 2 * (cos (q * (x + y) / √2)) ^ 2 := by
  subst eeyy eexy eexx
  have hder1 : HasDerivAt (fun x ↦ sin (q * (x + y) / √2) / √2) _ x :=
    ((((hasDerivAt_id' _).add_const y).const_mul q).div_const (√2)).sin.div_const (√2)
  have hder2 : HasDerivAt (fun y ↦ (-sin (q * (x + y) / √2)) / √2) _ y :=
    ((((hasDerivAt_id' _).const_add x).const_mul q).div_const (√2)).sin.fun_neg.div_const (√2)
  have hder3 : HasDerivAt (fun y ↦ sin (q * (x + y) / √2) / √2) _ y :=
    ((((hasDerivAt_id' _).const_add x).const_mul q).div_const (√2)).sin.div_const (√2)
  have hder4 : HasDerivAt (fun x ↦ (-sin (q * (x + y) / √2)) / √2) _ x :=
    ((((hasDerivAt_id' _).add_const y).const_mul q).div_const (√2)).sin.fun_neg.div_const (√2)
  rw [hder1.deriv, hder2.deriv, hder3.deriv, hder4.deriv]
  grind

end ElectronLevelShiftsFromRelativeAtomic
